import Mathlib

/-!
# Klein–Gordon equation as a Schrödinger equation with an energy-dependent potential

A spinless particle of mass m > 0 (ħ = c = 1) moves in a real, static electrostatic potential energy V (charge included) and a Lorentz-scalar potential S that adds to the mass. Stationary states obey [(E − V)² − p² − (m + S)²]ψ = 0, equivalently [p²/(2m) + U]ψ = E_eff ψ, with effective energy E_eff = (E² − m²)/(2m) and energy-dependent potential U = EV/m − V²/(2m) + S + S²/(2m). The weight w = ∂(E_eff − U)/∂E enters first-order energy shifts.

All variables are real. Vv and Sv are the values of V and S at one point, held fixed in derivatives. Ev is the energy E, rest energy included; Ea and Eb are two such energies. Eeff and Upot are E_eff and U. The variable ee is ε = E_eff, used as independent variable, with E = √(m² + 2mε). Wb is W = E − m.
-/

open Real

namespace KleinGordonEquationAsASchr

/-- The difference of the Klein–Gordon terms (E − V)² at the energies Ea and Eb equals Ea − Eb times Ea + Eb − 2V, the weight in the orthogonality relation. -/
theorem difference_of_squares_factors_into_orthogonality_weight (Ea Eb Vv : ℝ) :
    (Ea - Vv) ^ 2 - (Eb - Vv) ^ 2 = (Ea - Eb) * (Ea + Eb - 2 * Vv) := by
  ring

/-- The effective energy minus the energy-dependent potential, multiplied by 2m, equals (E − V)² − (m + S)² exactly. -/
theorem schrodinger_form_matches_klein_gordon_terms (Ev Vv Sv m Eeff Upot : ℝ) (hm : 0 < m) (eEeff : Eeff = (Ev ^ 2 - m ^ 2) / (2 * m))
    (eUpot : Upot = Ev * Vv / m - Vv ^ 2 / (2 * m) + Sv + Sv ^ 2 / (2 * m)) :
    2 * m * (Eeff - Upot) = (Ev - Vv) ^ 2 - (m + Sv) ^ 2 := by
  subst eUpot eEeff
  field_simp
  ring

/-- The weight w, the derivative of E_eff − U with respect to the energy E at fixed V and S, equals (E − V)/m. -/
theorem weight_eq_energy_minus_potential_over_mass (Ev Vv Sv m : ℝ) (hm : 0 < m) :
    deriv (fun Ev ↦ (Ev ^ 2 - m ^ 2) / (2 * m) - (Ev * Vv / m - Vv ^ 2 / (2 * m) + Sv + Sv ^ 2 / (2 * m))) Ev = (Ev - Vv) / m := by
  have hder : HasDerivAt (fun Ev ↦ (Ev ^ 2 - m ^ 2) / (2 * m) - (Ev * Vv / m - Vv ^ 2 / (2 * m) + Sv + Sv ^ 2 / (2 * m))) _ Ev :=
    ((((hasDerivAt_id' _).fun_pow 2).sub_const (m ^ 2)).div_const (2 * m)).fun_sub ((((((hasDerivAt_id' _).mul_const Vv).div_const m).sub_const (Vv ^ 2 / (2 * m))).add_const Sv).add_const (Sv ^ 2 / (2 * m)))
  rw [hder.deriv]
  ring

/-- The value of E_eff − U at the energy Ea minus its value at Eb equals (Ea − Eb)(Ea + Eb − 2V)/(2m), which does not contain the scalar potential S. -/
theorem effective_energy_minus_potential_difference_factors (Ea Eb Vv Sv m : ℝ) (hm : 0 < m) :
    (Ea ^ 2 - m ^ 2) / (2 * m) - (Ea * Vv / m - Vv ^ 2 / (2 * m) + Sv + Sv ^ 2 / (2 * m)) - ((Eb ^ 2 - m ^ 2) / (2 * m) - (Eb * Vv / m - Vv ^ 2 / (2 * m) + Sv + Sv ^ 2 / (2 * m))) = (Ea - Eb) * (Ea + Eb - 2 * Vv) / (2 * m) := by
  ring

/-- For ε > 0 and E = √(m² + 2mε), the derivative of the energy-dependent potential U with respect to ε at fixed V and S equals V/E. -/
theorem potential_derivative_wrt_effective_energy (Vv Sv m ee : ℝ) (hm : 0 < m) (hee : 0 < ee) :
    deriv (fun ee ↦ √(m ^ 2 + 2 * m * ee) * Vv / m - Vv ^ 2 / (2 * m) + Sv + Sv ^ 2 / (2 * m)) ee = Vv / √(m ^ 2 + 2 * m * ee) := by
  have hder : HasDerivAt (fun ee ↦ √(m ^ 2 + 2 * m * ee) * Vv / m - Vv ^ 2 / (2 * m) + Sv + Sv ^ 2 / (2 * m)) _ ee :=
    ((((((((hasDerivAt_id' _).const_mul (2 * m)).const_add (m ^ 2)).sqrt (by positivity)).mul_const Vv).div_const m).sub_const (Vv ^ 2 / (2 * m))).add_const Sv).add_const (Sv ^ 2 / (2 * m))
  rw [hder.deriv]
  field_simp

/-- At the energy E = m + W, the effective energy E_eff equals W + W²/(2m). -/
theorem effective_energy_in_terms_of_energy_minus_rest_mass (Wb m : ℝ) (hm : 0 < m) :
    ((m + Wb) ^ 2 - m ^ 2) / (2 * m) = Wb + Wb ^ 2 / (2 * m) := by
  field_simp
  ring

/-- With E = m + W, the derivative of E_eff − U with respect to W at fixed V and S equals 1 + W/m − V/m. -/
theorem weight_in_terms_of_energy_minus_rest_mass (Vv Sv Wb m : ℝ) (hm : 0 < m) :
    deriv (fun Wb ↦ ((m + Wb) ^ 2 - m ^ 2) / (2 * m) - ((m + Wb) * Vv / m - Vv ^ 2 / (2 * m) + Sv + Sv ^ 2 / (2 * m))) Wb = 1 + Wb / m - Vv / m := by
  have hder : HasDerivAt (fun Wb ↦ ((m + Wb) ^ 2 - m ^ 2) / (2 * m) - ((m + Wb) * Vv / m - Vv ^ 2 / (2 * m) + Sv + Sv ^ 2 / (2 * m))) _ Wb :=
    (((((hasDerivAt_id' _).const_add m).fun_pow 2).sub_const (m ^ 2)).div_const (2 * m)).fun_sub (((((((hasDerivAt_id' _).const_add m).mul_const Vv).div_const m).sub_const (Vv ^ 2 / (2 * m))).add_const Sv).add_const (Sv ^ 2 / (2 * m)))
  rw [hder.deriv]
  field_simp
  ring

end KleinGordonEquationAsASchr
